import Mathlib

/-!
# Weak lamellae in a symmetric diblock melt: low-order solutions of the chain diffusion equation

A melt of symmetric Gaussian AB diblock copolymers forms weak lamellae with normal z and wave number k, treated in mean-field theory. Let R be the unperturbed radius of gyration and x = k²R². Block A feels the field V = xω cos kz + xρ cos 2kz, with ω small and ρ of order ω². The statistical weight q(z,s) of a piece of block A, from its free end to contour fraction s, obeys ∂q/∂s = R² ∂²q/∂z² − Vq with q(z,0) = 1.

Write q = c₀ + c₁ cos kz + c₂ cos 2kz + …. Through order ω², c₀ = 1 + ω²α₀, c₁ = −ω·al1 and c₂ = ω²·al2 − ρ·be2. The coefficients depend on tau = xs, and et = exp(−tau). Projecting on the harmonics gives their differential equations; the theorems verify explicit solutions for tau > 0.
-/

open Real

namespace WeakLamellaeInASymmetricDiblock

/-- The function al1 = 1 − exp(−tau), the coefficient of −ω in the first harmonic c₁, satisfies d(al1)/d(tau) + al1 = 1. -/
theorem first_harmonic_coefficient_solves_ode (tau et al1 : ℝ) (htau : 0 < tau) (eet : et = exp (-tau)) (eal1 : al1 = 1 - et) :
    deriv (fun tau ↦ 1 - exp (-tau)) tau + al1 = 1 := by
  subst eal1 eet
  have hder : HasDerivAt (fun tau ↦ 1 - exp (-tau)) _ tau :=
    (hasDerivAt_id' _).fun_neg.exp.const_sub 1
  rw [hder.deriv]
  ring

/-- The function α₀ = (tau − 1 + exp(−tau))/2, the coefficient of ω² in the uniform part c₀, satisfies 2 dα₀/d(tau) = al1, where al1 = 1 − exp(−tau). -/
theorem uniform_part_coefficient_solves_ode (tau et al1 : ℝ) (htau : 0 < tau) (eet : et = exp (-tau)) (eal1 : al1 = 1 - et) :
    2 * deriv (fun tau ↦ (tau - 1 + exp (-tau)) / 2) tau = al1 := by
  subst eal1 eet
  have hder : HasDerivAt (fun tau ↦ (tau - 1 + exp (-tau)) / 2) _ tau :=
    (((hasDerivAt_id' _).sub_const 1).fun_add (hasDerivAt_id' _).fun_neg.exp).div_const 2
  rw [hder.deriv]
  ring

/-- The function al2 = 1/8 − exp(−tau)/6 + exp(−4·tau)/24, the coefficient of ω² in the second harmonic c₂, satisfies d(al2)/d(tau) + 4·al2 = al1/2, where al1 = 1 − exp(−tau). -/
theorem second_harmonic_omega_squared_coefficient_solves_ode (tau et al1 al2 : ℝ) (htau : 0 < tau) (eet : et = exp (-tau)) (eal1 : al1 = 1 - et)
    (eal2 : al2 = 1 / 8 - et / 6 + et ^ 4 / 24) :
    deriv (fun tau ↦ 1 / 8 - exp (-tau) / 6 + (exp (-tau)) ^ 4 / 24) tau + 4 * al2 = al1 / 2 := by
  subst eal2 eal1 eet
  have hder : HasDerivAt (fun tau ↦ 1 / 8 - exp (-tau) / 6 + (exp (-tau)) ^ 4 / 24) _ tau :=
    (((hasDerivAt_id' _).fun_neg.exp.div_const 6).const_sub (1 / 8)).fun_add (((hasDerivAt_id' _).fun_neg.exp.fun_pow 4).div_const 24)
  rw [hder.deriv]
  ring

/-- The function be2 = (1 − exp(−4·tau))/4, the coefficient of −ρ in the second harmonic c₂, satisfies d(be2)/d(tau) + 4·be2 = 1. -/
theorem second_harmonic_rho_coefficient_solves_ode (tau et be2 : ℝ) (htau : 0 < tau) (eet : et = exp (-tau)) (ebe2 : be2 = (1 - et ^ 4) / 4) :
    deriv (fun tau ↦ (1 - (exp (-tau)) ^ 4) / 4) tau + 4 * be2 = 1 := by
  subst ebe2 eet
  have hder : HasDerivAt (fun tau ↦ (1 - (exp (-tau)) ^ 4) / 4) _ tau :=
    (((hasDerivAt_id' _).fun_neg.exp.fun_pow 4).const_sub 1).div_const 4
  rw [hder.deriv]
  ring

end WeakLamellaeInASymmetricDiblock
